import Mathlib

/-!
# Undamped precession of a magnetisation direction in spherical angles

A unit magnetisation vector m has polar angle th and azimuth ph, so that m_x = sin th · cos ph, m_y = sin th · sin ph and m_z = cos th. Its energy density is kk · sin² th + cc · sin th · cos ph, where kk is the coefficient of the perpendicular anisotropy term 1 − m_z² and cc is the coefficient of a term linear in m_x. The motion is undamped, and the factor γ/M_s (γ the gyromagnetic ratio, M_s the saturation magnetisation) is set to 1. The time derivatives of the angles, thdot and phdot, are then premises: thdot is minus the derivative of the energy density with respect to ph, divided by sin th, and phdot is its derivative with respect to th, divided by sin th. Both angles and both coefficients are positive, and sin th is not zero.
-/

open Real

namespace UndampedPrecessionOfAMagnetisationDirection

/-- The rate of change of m_z, written as −sin th · thdot, equals −cc · m_y. -/
theorem rate_of_mz_eq_neg_cc_mul_my (ph th kk cc thdot : ℝ) (hph : 0 < ph) (hth : 0 < th) (hkk : 0 < kk) (hcc : 0 < cc)
    (hne : sin th ≠ 0)
    (ethdot : thdot = (-deriv (fun ph ↦ kk * (sin th) ^ 2 + cc * sin th * cos ph) ph) / sin th) :
    (-sin th) * thdot = (-cc) * sin th * sin ph := by
  subst ethdot
  have hder : HasDerivAt (fun ph ↦ kk * (sin th) ^ 2 + cc * sin th * cos ph) _ ph :=
    ((hasDerivAt_id' _).cos.const_mul (cc * sin th)).const_add (kk * (sin th) ^ 2)
  rw [hder.deriv]
  field_simp

/-- The rate of change of m_x, written out in terms of thdot and phdot, equals −2 · kk · m_y · m_z. -/
theorem rate_of_mx_eq_neg_two_kk_mul_my_mul_mz (ph th kk cc phdot thdot : ℝ) (hph : 0 < ph) (hth : 0 < th) (hkk : 0 < kk) (hcc : 0 < cc)
    (hne : sin th ≠ 0)
    (ephdot : phdot = deriv (fun th ↦ kk * (sin th) ^ 2 + cc * sin th * cos ph) th / sin th)
    (ethdot : thdot = (-deriv (fun ph ↦ kk * (sin th) ^ 2 + cc * sin th * cos ph) ph) / sin th) :
    cos th * cos ph * thdot - sin th * sin ph * phdot = (-2) * kk * sin th * sin ph * cos th := by
  subst ethdot ephdot
  have hder1 : HasDerivAt (fun ph ↦ kk * (sin th) ^ 2 + cc * sin th * cos ph) _ ph :=
    ((hasDerivAt_id' _).cos.const_mul (cc * sin th)).const_add (kk * (sin th) ^ 2)
  have hder2 : HasDerivAt (fun th ↦ kk * (sin th) ^ 2 + cc * sin th * cos ph) _ th :=
    (((hasDerivAt_id' _).sin.fun_pow 2).const_mul kk).fun_add (((hasDerivAt_id' _).sin.const_mul cc).mul_const (cos ph))
  rw [hder1.deriv, hder2.deriv]
  field_simp
  ring

end UndampedPrecessionOfAMagnetisationDirection
